import Mathlib

/-!
# Mean Energy and Spin-Orbit Term in a Square-Lattice Antiferromagnet

A model layer of an antiferromagnet has a square lattice with two sublattices of opposite moments. Its electron levels form two doublets at each wave vector. The numbers x and y are the wave vector components along the two lattice axes, each multiplied by the lattice period. Hopping within a sublattice has the amplitude −us and gives the mean energy of the two doublets, d0s = −2·us·(cos x + cos y). A spin-orbit term of strength ls, with opposite signs on the two sublattices, contributes d4s = ls·sin x as the coefficient of τ_z σ_y in the Hamiltonian, where τ_z acts on the sublattice and σ_y on the spin. Near the point (π, Y) in the (x, y) plane, the wave vector is displaced by (s·qx, s·qy), where s scales the fixed displacement (qx, qy).
-/

open Real

namespace MeanEnergyAndSpinOrbitTerm

/-- The mean energy of the two doublets stays the same when the x component of the wave vector is reversed. -/
theorem mean_energy_even_in_x (x y us d0s : ℝ) (hus : 0 < us) (ed0s : d0s = (-2) * us * (cos x + cos y)) :
    (-2) * us * (cos (-x) + cos y) = d0s := by
  subst ed0s
  norm_num

/-- The spin-orbit coefficient d4s changes sign when the x component of the wave vector is reversed. -/
theorem spin_orbit_coefficient_odd_in_x (x ls d4s : ℝ) (hls : 0 < ls) (ed4s : d4s = ls * sin x) :
    ls * sin (-x) = -d4s := by
  subst ed4s
  norm_num

/-- At the point (π, Y), the derivative of the mean energy with respect to s along the displacement (s·qx, s·qy) is 2·us·sin Y·qy. -/
theorem mean_energy_slope_at_x_eq_pi (us qx qy Y : ℝ) (hus : 0 < us) (hqx : 0 < qx) (hqy : 0 < qy) (hY : 0 < Y) :
    deriv (fun s ↦ (-2) * us * (cos (π + s * qx) + cos (Y + s * qy))) 0 = 2 * us * sin Y * qy := by
  have hder : HasDerivAt (fun s ↦ (-2) * us * (cos (π + s * qx) + cos (Y + s * qy))) _ 0 :=
    ((((hasDerivAt_id' _).mul_const qx).const_add π).cos.fun_add (((hasDerivAt_id' _).mul_const qy).const_add Y).cos).const_mul ((-2) * us)
  rw [hder.deriv]
  simp
  ring

end MeanEnergyAndSpinOrbitTerm
